import Mathlib

/-!
# Ligand poisoning and combustion on a metal surface: rate equations and steady states

A uniform metal surface adsorbs ligand fragments from a precursor and oxygen atoms from O₂, which dissociates on pairs of vacant sites and burns the fragments. The adsorbates are randomly mixed, with fragment coverage x, oxygen coverage y and vacant fraction sv = 1−x−y:

dx/dt = a·sv − d·x − k·x·y,
dy/dt = b·sv² − k·x·y.

Here a and b are the fragment and oxygen-atom supplies per site of a vacant surface, d is the fragment desorption rate constant, and k is the reaction rate constant; all are positive. For instantaneous reaction x·y = 0, and while fragments remain, the carbon-free fraction v = 1−x obeys dv/dt = f, where f = f(v) = −a·v+b·v²+d·(1−v). Its discriminant is Del = (a+d)²−4bd. The positive parameter w stands for √Del or √(−Del). At finite k, xs and ys are candidate steady fragment and oxygen coverages for given sv.
-/

open Real

namespace LigandPoisoningAndCombustionOnA

/-- With fragment coverage 1 − v and no adsorbed oxygen, the difference dy/dt − dx/dt equals f(v). -/
theorem net_rate_on_oxygen_free_surface (a b d k v f : ℝ) (ha : 0 < a) (hb : 0 < b) (hd : 0 < d) (hk : 0 < k) (hv : 0 < v)
    (ef : f = (-a) * v + b * v ^ 2 + d * (1 - v)) :
    b * (1 - (1 - v) - 0) ^ 2 - k * (1 - v) * 0 - (a * (1 - (1 - v) - 0) - d * (1 - v) - k * (1 - v) * 0) = f := by
  subst ef
  ring

/-- With no fragments and oxygen coverage 1 − sv, the difference dy/dt − dx/dt equals sv·(b·sv − a). -/
theorem net_rate_on_fragment_free_surface (a b d k sv : ℝ) (ha : 0 < a) (hb : 0 < b) (hd : 0 < d) (hk : 0 < k) (hsv : 0 < sv) :
    b * (1 - 0 - (1 - sv)) ^ 2 - k * 0 * (1 - sv) - (a * (1 - 0 - (1 - sv)) - d * 0 - k * 0 * (1 - sv)) = sv * (b * sv - a) := by
  ring

/-- Completing the square in the rate f of the carbon-free fraction gives 4b·f = (2b·v − a − d)² − Del. -/
theorem cleaning_rate_completed_square (a b d v Del f : ℝ) (ha : 0 < a) (hb : 0 < b) (hd : 0 < d) (hv : 0 < v)
    (eDel : Del = (a + d) ^ 2 - 4 * b * d) (ef : f = (-a) * v + b * v ^ 2 + d * (1 - v)) :
    4 * b * f = (2 * b * v - a - d) ^ 2 - Del := by
  subst ef eDel
  ring

/-- The derivative of f with respect to v at v = (a + d − w)/(2b) is −w. For w = √Del this point is the lower zero of f. -/
theorem cleaning_rate_slope_at_lower_zero (a b d w : ℝ) (ha : 0 < a) (hb : 0 < b) (hd : 0 < d) (hw : 0 < w) :
    deriv (fun v ↦ (-a) * v + b * v ^ 2 + d * (1 - v)) ((a + d - w) / (2 * b)) = -w := by
  have hder : HasDerivAt (fun v ↦ (-a) * v + b * v ^ 2 + d * (1 - v)) _ ((a + d - w) / (2 * b)) :=
    (((hasDerivAt_id' _).const_mul (-a)).fun_add (((hasDerivAt_id' _).fun_pow 2).const_mul b)).fun_add (((hasDerivAt_id' _).const_sub 1).const_mul d)
  rw [hder.deriv]
  grind

/-- The rate of change sv·(a − b·sv) of the vacant fraction on a fragment-free surface has the derivative −a with respect to sv at sv = a/b, which is the burning state when a < b. -/
theorem vacancy_rate_slope_at_burning_state (a b : ℝ) (ha : 0 < a) (hb : 0 < b) :
    deriv (fun sv ↦ sv * (a - b * sv)) (a / b) = -a := by
  have hder : HasDerivAt (fun sv ↦ sv * (a - b * sv)) _ (a / b) :=
    (hasDerivAt_id' _).fun_mul (((hasDerivAt_id' _).const_mul b).const_sub a)
  rw [hder.deriv]
  field_simp
  ring

/-- When the fragment supply equals the oxygen supply, a = b, the rate f(v) factors as (1 − v)·(d − b·v). -/
theorem cleaning_rate_factors_at_equal_supplies (b d v : ℝ) (hb : 0 < b) (hd : 0 < d) (hv : 0 < v) :
    (-b) * v + b * v ^ 2 + d * (1 - v) = (1 - v) * (d - b * v) := by
  ring

/-- The rate f(v) is the sum of (b − a)·v and (1 − v)·(d − b·v). -/
theorem cleaning_rate_split_by_supply_difference (a b d v f : ℝ) (ha : 0 < a) (hb : 0 < b) (hd : 0 < d) (hv : 0 < v)
    (ef : f = (-a) * v + b * v ^ 2 + d * (1 - v)) :
    f = (b - a) * v + (1 - v) * (d - b * v) := by
  subst ef
  ring

/-- The derivative of (2/w)·arctan((2b·v − a − d)/w) with respect to v is 4b/((2b·v − a − d)² + w²). For w² = −Del this is the integrand 1/f(v) of the cleaning time. -/
theorem cleaning_time_antiderivative (a b d w v : ℝ) (ha : 0 < a) (hb : 0 < b) (hd : 0 < d) (hw : 0 < w) (hv : 0 < v)
    (hne : (2 * b * v - a - d) ^ 2 + w ^ 2 ≠ 0) :
    deriv (fun v ↦ 2 / w * arctan ((2 * b * v - a - d) / w)) v = 4 * b / ((2 * b * v - a - d) ^ 2 + w ^ 2) := by
  have hder : HasDerivAt (fun v ↦ 2 / w * arctan ((2 * b * v - a - d) / w)) _ v :=
    (((((hasDerivAt_id' _).const_mul (2 * b)).sub_const a).sub_const d).div_const w).arctan.const_mul (2 / w)
  rw [hder.deriv]
  field_simp
  ring

/-- For the fragment coverage xs = sv·(a − b·sv)/d, the fraction 1 − sv − xs of sites left for oxygen equals ys = f(sv)/d. -/
theorem oxygen_coverage_from_site_balance (a b d sv xs ys : ℝ) (ha : 0 < a) (hb : 0 < b) (hd : 0 < d) (hsv : 0 < sv)
    (exs : xs = sv * (a - b * sv) / d)
    (eys : ys = ((-a) * sv + b * sv ^ 2 + d * (1 - sv)) / d) :
    1 - sv - xs = ys := by
  subst eys exs
  field_simp
  ring

/-- At the coverages xs = sv·(a − b·sv)/d and ys = f(sv)/d, the oxygen rate dy/dt equals −k·sv/d² times the cubic (a − b·sv)·f(sv) − b·d²·sv/k. -/
theorem oxygen_rate_in_terms_of_steady_state_cubic (a b d k sv xs ys : ℝ) (ha : 0 < a) (hb : 0 < b) (hd : 0 < d) (hk : 0 < k) (hsv : 0 < sv)
    (exs : xs = sv * (a - b * sv) / d)
    (eys : ys = ((-a) * sv + b * sv ^ 2 + d * (1 - sv)) / d) :
    b * (1 - xs - ys) ^ 2 - k * xs * ys = (-k) * sv / d ^ 2 * ((a - b * sv) * ((-a) * sv + b * sv ^ 2 + d * (1 - sv)) - b * d ^ 2 * sv / k) := by
  subst eys exs
  field_simp
  ring

/-- At the coverages xs = sv·(a − b·sv)/d and ys = f(sv)/d, the fragment rate dx/dt equals −k·sv/d² times the cubic (a − b·sv)·f(sv) − b·d²·sv/k. -/
theorem fragment_rate_in_terms_of_steady_state_cubic (a b d k sv xs ys : ℝ) (ha : 0 < a) (hb : 0 < b) (hd : 0 < d) (hk : 0 < k) (hsv : 0 < sv)
    (exs : xs = sv * (a - b * sv) / d)
    (eys : ys = ((-a) * sv + b * sv ^ 2 + d * (1 - sv)) / d) :
    a * (1 - xs - ys) - d * xs - k * xs * ys = (-k) * sv / d ^ 2 * ((a - b * sv) * ((-a) * sv + b * sv ^ 2 + d * (1 - sv)) - b * d ^ 2 * sv / k) := by
  subst eys exs
  field_simp
  ring

/-- At the ratio a/b of fragment supply to oxygen supply, the polynomial f takes the value d·(1 − a/b). -/
theorem cleaning_rate_at_supply_ratio (a b d : ℝ) (ha : 0 < a) (hb : 0 < b) (hd : 0 < d) :
    (-a) * (a / b) + b * (a / b) ^ 2 + d * (1 - a / b) = d * (1 - a / b) := by
  field_simp
  ring

end LigandPoisoningAndCombustionOnA
